import Mathlib

/-!
# Branching error from slowed hops between two surface sites

A precursor fragment on an oxide surface starts in site 1 and hops between two sites, from 1 to 2 at rate a and from 2 to 1 at rate b. It leaves site 1 by ligand exchange (exit 1) at rate e1, or site 2 by desorption (exit 2) at rate e2. Both exits are final and all rates are positive constants. A simulation divides both hop rates by sl and keeps the exit rates; sl = 1 is the original process, and sl → 0 the limit of infinitely fast hops.

P = e1·(b + sl·e2)/(D + sl·e1·e2) is the probability of exit 1, with D = a·e2 + b·e1. Ex is P minus its fast-hop limit b·e1/D, and enters as a formula in the rates and sl. NN = a/e1 + b/e2 is the sum of the hop-to-exit rate ratios of the two sites.
-/

open Real

namespace BranchingErrorFromSlowedHopsBetween

/-- The excess Ex of the exit 1 probability over its fast-hop limit equals (a/e1)/NN · sl/(NN + sl). Besides sl, it depends only on the hop-to-exit rate ratios of the two sites. -/
theorem branching_excess_in_rate_ratios (a b e1 e2 sl D Ex NN : ℝ) (ha : 0 < a) (hb : 0 < b) (he1 : 0 < e1) (he2 : 0 < e2)
    (hsl : 0 < sl) (eD : D = a * e2 + b * e1)
    (eEx : Ex = sl * a * e1 * e2 ^ 2 / (D * (D + sl * e1 * e2))) (eNN : NN = a / e1 + b / e2) :
    Ex = a / e1 / NN * sl / (NN + sl) := by
  subst eNN eEx eD
  field_simp

/-- The derivative of the exit 1 probability with respect to the divisor sl, taken at sl = 0, is a·e1·e2²/D². -/
theorem exit_probability_slope_at_fast_hop_limit (a b e1 e2 D : ℝ) (ha : 0 < a) (hb : 0 < b) (he1 : 0 < e1) (he2 : 0 < e2)
    (hne : a * e2 + b * e1 + 0 * e1 * e2 ≠ 0) (eD : D = a * e2 + b * e1) :
    deriv (fun sl ↦ e1 * (b + sl * e2) / (a * e2 + b * e1 + sl * e1 * e2)) 0 = a * e1 * e2 ^ 2 / D ^ 2 := by
  subst eD
  have hder : HasDerivAt (fun sl ↦ e1 * (b + sl * e2) / (a * e2 + b * e1 + sl * e1 * e2)) _ 0 :=
    ((((hasDerivAt_id' _).mul_const e2).const_add b).const_mul e1).fun_div ((((hasDerivAt_id' _).mul_const e1).mul_const e2).const_add (a * e2 + b * e1)) (by positivity)
  rw [hder.deriv]
  ring

/-- The exit 1 probability with hop rates divided by sl, minus that of the original process, is (sl − 1)·a·e1·e2²/((D + sl·e1·e2)·(D + e1·e2)). -/
theorem exit_probability_shift_from_original_process (a b e1 e2 sl D P : ℝ) (ha : 0 < a) (hb : 0 < b) (he1 : 0 < e1) (he2 : 0 < e2)
    (hsl : 0 < sl) (eD : D = a * e2 + b * e1)
    (eP : P = e1 * (b + sl * e2) / (D + sl * e1 * e2)) :
    P - e1 * (b + 1 * e2) / (a * e2 + b * e1 + 1 * e1 * e2) = (sl - 1) * a * e1 * e2 ^ 2 / ((D + sl * e1 * e2) * (D + e1 * e2)) := by
  subst eP eD
  field_simp
  ring

end BranchingErrorFromSlowedHopsBetween
